import Mathlib

/-!
# Loading rate and the brittle–ductile transition temperature

A cracked crystal is loaded at constant temperature with a constant rate of increase of the stress intensity. It is ductile if a dislocation travels a fixed shielding distance before the crack cleaves. The dislocation speed is a power of the stress times v₀·exp(−U/(k_B·T)). The transition temperature T_c and the loading rate then obey rate = B·v₀·exp(−U/(k_B·T_c)), where B depends on neither temperature nor rate. Equivalently, T_c = U/(k_B·ln(B·v₀/rate)) for rates below B·v₀. The theorems take this law as given and compute its slopes.

Symbols: Us is the activation energy U of dislocation glide, kk is Boltzmann's constant k_B, pre is the constant prefactor B·v₀, rho is the loading rate, and iv is the inverse transition temperature 1/T_c. All are positive, and log is the natural logarithm.
-/

open Real

namespace LoadingRateAndTheBrittleDuctile

/-- The derivative of the logarithm of the critical loading rate B·v₀·exp(−U/(k_B·T_c)) with respect to 1/T_c, multiplied by −k_B, equals the activation energy of glide U. -/
theorem arrhenius_slope_gives_glide_activation_energy (iv Us kk pre : ℝ) (hiv : 0 < iv) (hUs : 0 < Us) (hkk : 0 < kk) (hpre : 0 < pre) :
    (-kk) * deriv (fun iv ↦ log (pre * exp ((-Us) * iv / kk))) iv = Us := by
  have hder : HasDerivAt (fun iv ↦ log (pre * exp ((-Us) * iv / kk))) _ iv :=
    ((((hasDerivAt_id' _).const_mul (-Us)).div_const kk).exp.const_mul pre).log (by positivity)
  rw [hder.deriv]
  field_simp

/-- For T_c = U/(k_B·ln(B·v₀/rate)) with nonzero denominator, the loading rate times the derivative of T_c with respect to the loading rate equals k_B·T_c²/U. -/
theorem rate_sensitivity_of_transition_temperature (Us kk pre rho : ℝ) (hUs : 0 < Us) (hkk : 0 < kk) (hpre : 0 < pre) (hrho : 0 < rho)
    (hne : kk * log (pre / rho) ≠ 0) :
    rho * deriv (fun rho ↦ Us / (kk * log (pre / rho))) rho = kk * (Us / (kk * log (pre / rho))) ^ 2 / Us := by
  have hder : HasDerivAt (fun rho ↦ Us / (kk * log (pre / rho))) _ rho :=
    (hasDerivAt_const _ Us).fun_div ((((hasDerivAt_const _ pre).fun_div (hasDerivAt_id' _) (by positivity)).log (by positivity)).const_mul kk) hne
  rw [hder.deriv]
  field_simp
  ring

end LoadingRateAndTheBrittleDuctile
